import Mathlib

/-!
# Slope error of the charge neutrality level inferred from a barrier line

At a metal–semiconductor contact, the n-type barrier is taken to be a linear function of the metal work function, with slope s. The line turns about a fixed point with work function m0 and barrier y0. The electron affinity of the semiconductor is k0, and p0 is the depth of the charge neutrality level below the conduction band edge at the interface. All of these except the dimensionless s are energies. In the linear pinning model, the barrier at work function m0 is s·(m0 − k0) + (1 − s)·p0. The neutrality level depth inferred from a line through the fixed point is (y0 − s·(m0 − k0))/(1 − s).
-/

open Real

namespace SlopeErrorOfTheChargeNeutrality

/-- The derivative of the inferred neutrality level depth with respect to the slope s, at fixed m0, y0 and k0, is (y0 − m0 + k0)/(1 − s)². -/
theorem deriv_inferred_neutrality_depth_wrt_slope (k0 m0 y0 s : ℝ) (hk0 : 0 < k0) (hm0 : 0 < m0) (hy0 : 0 < y0) (hs : 0 < s)
    (hne : 1 - s ≠ 0) (hne1 : (1 - s) ^ 2 ≠ 0) :
    deriv (fun s ↦ (y0 - s * (m0 - k0)) / (1 - s)) s = (y0 - m0 + k0) / (1 - s) ^ 2 := by
  have hder : HasDerivAt (fun s ↦ (y0 - s * (m0 - k0)) / (1 - s)) _ s :=
    (((hasDerivAt_id' _).mul_const (m0 - k0)).const_sub y0).fun_div ((hasDerivAt_id' _).const_sub 1) hne
  rw [hder.deriv]
  ring

/-- With the barrier of the linear pinning model inserted for y0, the slope sensitivity (y0 − m0 + k0)/(1 − s)² equals (k0 + p0 − m0)/(1 − s). -/
theorem slope_sensitivity_with_linear_pinning_barrier (k0 p0 m0 s : ℝ) (hk0 : 0 < k0) (hp0 : 0 < p0) (hm0 : 0 < m0) (hs : 0 < s)
    (hne : (1 - s) ^ 2 ≠ 0) (hne1 : 1 - s ≠ 0) :
    (s * (m0 - k0) + (1 - s) * p0 - m0 + k0) / (1 - s) ^ 2 = (k0 + p0 - m0) / (1 - s) := by
  field_simp
  ring

end SlopeErrorOfTheChargeNeutrality
